import Mathlib

/-!
# Algebraic steps for the Mermin dielectric function

A free-electron gas with collisions responds to a total potential energy U of wave number q and angular frequency w with a density change n = χU; χₛ is the static value of χ.

In the density-matrix description, D is the energy of the electron state k+q minus that of the state k, and z is ħ times the frequency argument of the response, which is complex in general.

In the description by a current, the current is −iqS(U − n/χₛ) with a frequency-dependent coefficient S, and K = iq²S/χₛ. Continuity then gives χ = χₛK/(K − w). The symbol a is the static dielectric function at q minus 1, so the dielectric function is 1 + aK/(K − w).

Here z, D, w, a and K are positive real numbers, and no denominator vanishes.
-/

open Real

namespace AlgebraicStepsForTheMerminDielectric

/-- The product of 1/D and the transition's resonance factor 1/(z − D) equals the sum of these two fractions divided by z. -/
theorem partial_fractions_of_transition_denominators (z D : ℝ) (hz : 0 < z) (hD : 0 < D) (hne : D * (z - D) ≠ 0) (hne1 : z - D ≠ 0) :
    1 / (D * (z - D)) = 1 / z * (1 / D + 1 / (z - D)) := by
  field_simp
  ring

/-- The inverse of the dielectric function 1 + aK/(K − w) is (K − w)/((1 + a)K − w), where 1 + a is the static dielectric function. -/
theorem inverse_dielectric_function_eq (w a K : ℝ) (hw : 0 < w) (ha : 0 < a) (hK : 0 < K) (hne : 1 + a * K / (K - w) ≠ 0)
    (hne1 : K - w ≠ 0) (hne2 : (1 + a) * K - w ≠ 0) :
    1 / (1 + a * K / (K - w)) = (K - w) / ((1 + a) * K - w) := by
  field_simp
  ring

end AlgebraicStepsForTheMerminDielectric
